import Mathlib

/-!
# Electron balance and transconductance of an n-channel IGBT

An n-channel IGBT is modelled as a MOSFET whose channel supplies the base current of an internal PNP transistor. In steady state, electrons enter the base only through the channel and are lost by recombination there or by crossing the back junction. Jm is the collector current, g the fraction of it carried by holes at the back junction, and t the fraction of these holes that reaches the body.

For the saturated channel, the current is k·u²/2. Here u is the gate voltage minus the threshold voltage, and k is mobility × gate capacitance per area × channel width / channel length. The PNP's common-base current gain is either the constant a or falls linearly with collector current I as a − sl·I. In the second case a is the gain extrapolated to zero current, sl is the magnitude of the slope, and Iex is the collector current.
-/

open Real

namespace ElectronBalanceAndTransconductanceOfAn

/-- The electron current across the back junction and the recombination current in the base add up to the collector current times 1 − g·t. -/
theorem back_junction_add_recombination_electron_current (Jm g t : ℝ) (hJm : 0 < Jm) (hg : 0 < g) (ht : 0 < t) :
    (1 - g) * Jm + g * (1 - t) * Jm = (1 - g * t) * Jm := by
  ring

/-- For constant gain, the derivative of the saturated collector current k·u²/(2(1 − a)) with respect to the overdrive voltage u is k·u/(1 − a). -/
theorem deriv_saturation_current_constant_gain (a k u : ℝ) (ha : 0 < a) (hk : 0 < k) (hu : 0 < u) (hne : 2 * (1 - a) ≠ 0)
    (hne1 : 1 - a ≠ 0) :
    deriv (fun u ↦ k * u ^ 2 / (2 * (1 - a))) u = k * u / (1 - a) := by
  have hder : HasDerivAt (fun u ↦ k * u ^ 2 / (2 * (1 - a))) _ u :=
    (((hasDerivAt_id' _).fun_pow 2).const_mul k).div_const (2 * (1 - a))
  rw [hder.deriv]
  field_simp
  ring

/-- For constant gain, the square of the transconductance k·u/(1 − a) equals the saturated collector current times 2k/(1 − a). -/
theorem transconductance_sq_eq_saturation_current_mul (a k u : ℝ) (ha : 0 < a) (hk : 0 < k) (hu : 0 < u) (hne : 1 - a ≠ 0)
    (hne1 : 2 * (1 - a) ≠ 0) :
    (k * u / (1 - a)) ^ 2 = 2 * k * (k * u ^ 2 / (2 * (1 - a))) / (1 - a) := by
  field_simp

/-- For a gain that falls linearly with collector current, the derivative of the explicit saturated collector current with respect to the overdrive voltage u is k·u divided by the sum of 1 minus the gain at the operating point and sl·Iex. -/
theorem deriv_saturation_current_linearly_falling_gain (a k u sl Iex : ℝ) (ha : 0 < a) (hk : 0 < k) (hu : 0 < u) (hsl : 0 < sl)
    (hne : 1 - (a - sl * Iex) + sl * Iex ≠ 0)
    (eIex : Iex = (√((1 - a) ^ 2 + 2 * sl * k * u ^ 2) - (1 - a)) / (2 * sl)) :
    deriv (fun u ↦ (√((1 - a) ^ 2 + 2 * sl * k * u ^ 2) - (1 - a)) / (2 * sl)) u = k * u / (1 - (a - sl * Iex) + sl * Iex) := by
  subst eIex
  have hder : HasDerivAt (fun u ↦ (√((1 - a) ^ 2 + 2 * sl * k * u ^ 2) - (1 - a)) / (2 * sl)) _ u :=
    ((((((hasDerivAt_id' _).fun_pow 2).const_mul (2 * sl * k)).const_add ((1 - a) ^ 2)).sqrt (by positivity)).sub_const (1 - a)).div_const (2 * sl)
  rw [hder.deriv]
  grind

end ElectronBalanceAndTransconductanceOfAn
